import Mathlib

/-!
# Potential fluctuations from random charges under a metal gate: derivatives of the geometric factor

An electron moves in a plane. Point charges +e lie independently at random, with mean sheet density nᵢ, in a parallel plane at height a above it. An infinite, perfectly conducting gate lies at height b above the electron's plane, with 0 < a < b. The permittivity below the gate is a uniform ε, and the gate supplies all the screening. Each charge lies a distance b − a below the gate and has an opposite image at height 2b − a. The variance of the electron's potential energy is then σ² = 2π nᵢ [e²/(4πε)]² L, with the geometric factor L = ln[b²/(a(2b − a))]. This formula is taken as given; the theorems compute the partial derivatives of L with respect to the gate height b and the charge height a.
-/

open Real

namespace PotentialFluctuationsFromRandomChargesUnder

/-- At fixed charge height a, the derivative of L = ln[b²/(a(2b − a))] with respect to the gate height b is 2(b − a)/(b(2b − a)), for positive a and b with 2b ≠ a. -/
theorem deriv_geometric_factor_wrt_gate_height (a b : ℝ) (ha : 0 < a) (hb : 0 < b) (hne : a * (2 * b - a) ≠ 0)
    (hne1 : b * (2 * b - a) ≠ 0) :
    deriv (fun b ↦ log (b ^ 2 / (a * (2 * b - a)))) b = 2 * (b - a) / (b * (2 * b - a)) := by
  have hder : HasDerivAt (fun b ↦ log (b ^ 2 / (a * (2 * b - a)))) _ b :=
    (((hasDerivAt_id' _).fun_pow 2).fun_div ((((hasDerivAt_id' _).const_mul 2).sub_const a).const_mul a) hne).log (by positivity)
  rw [hder.deriv]
  field_simp
  ring

/-- At fixed gate height b, the derivative of L = ln[b²/(a(2b − a))] with respect to the charge height a is −2(b − a)/(a(2b − a)), for positive a and b with 2b ≠ a. -/
theorem deriv_geometric_factor_wrt_charge_height (a b : ℝ) (ha : 0 < a) (hb : 0 < b) (hne : a * (2 * b - a) ≠ 0) :
    deriv (fun a ↦ log (b ^ 2 / (a * (2 * b - a)))) a = (-2) * (b - a) / (a * (2 * b - a)) := by
  have hder : HasDerivAt (fun a ↦ log (b ^ 2 / (a * (2 * b - a)))) _ a :=
    ((hasDerivAt_const _ (b ^ 2)).fun_div ((hasDerivAt_id' _).fun_mul ((hasDerivAt_id' _).const_sub (2 * b))) hne).log (by positivity)
  rw [hder.deriv]
  field_simp
  ring

end PotentialFluctuationsFromRandomChargesUnder
